import Mathlib

/-!
# Diffusion and growth in a Cu₃Sn layer between copper and tin

A Cu₃Sn layer grows from zero thickness between pure copper and pure tin. All atoms occupy the same volume Om, and the intrinsic diffusivities DA of copper and DB of tin are constant. Voids do not alter the fluxes.

fluxA and fluxB are the copper and tin fluxes relative to the lattice, in atoms per area and time. They are taken at position x for the copper fraction 3/4 − dN·x, so there dN is the fall in copper fraction per unit length. In the flux identity with nA, nA is the local copper fraction and grad its derivative with respect to position, taken positive.

In the growth theorems, dN is instead the total fall in copper fraction across the layer, much smaller than 1, and wt is the layer thickness at time t, to leading order in dN.
-/

open Real

namespace DiffusionAndGrowthInACu

/-- For a linear composition profile, the void-free marker velocity, which is −Om times the net atomic flux through the lattice, equals DA − DB times the gradient of the copper fraction. -/
theorem marker_velocity_eq_diffusivity_difference_mul_gradient (DA DB Om dN x fluxA fluxB : ℝ) (hDA : 0 < DA) (hDB : 0 < DB) (hOm : 0 < Om)
    (hdN : 0 < dN) (hx : 0 < x)
    (efluxA : fluxA = (-DA) * deriv (fun x ↦ (3 / 4 - dN * x) / Om) x)
    (efluxB : fluxB = (-DB) * deriv (fun x ↦ (1 - (3 / 4 - dN * x)) / Om) x) :
    (-Om) * (fluxA + fluxB) = (DA - DB) * deriv (fun x ↦ 3 / 4 - dN * x) x := by
  subst efluxB efluxA
  have hder1 : HasDerivAt (fun x ↦ (3 / 4 - dN * x) / Om) _ x :=
    (((hasDerivAt_id' _).const_mul dN).const_sub (3 / 4)).div_const Om
  have hder2 : HasDerivAt (fun x ↦ (1 - (3 / 4 - dN * x)) / Om) _ x :=
    ((((hasDerivAt_id' _).const_mul dN).const_sub (3 / 4)).const_sub 1).div_const Om
  have hder3 : HasDerivAt (fun x ↦ 3 / 4 - dN * x) _ x :=
    ((hasDerivAt_id' _).const_mul dN).const_sub (3 / 4)
  rw [hder1.deriv, hder2.deriv, hder3.deriv]
  field_simp
  ring

/-- The intrinsic copper flux plus the copper carried by the lattice moving at velocity (DA − DB)·grad equals a Fick flux with the interdiffusion coefficient (1 − nA)·DA + nA·DB. -/
theorem copper_flux_eq_interdiffusion_flux (DA DB nA grad Om : ℝ) (hDA : 0 < DA) (hDB : 0 < DB) (hnA : 0 < nA) (hgrad : 0 < grad)
    (hOm : 0 < Om) :
    (-DA) * grad / Om + (DA - DB) * grad * nA / Om = (-((1 - nA) * DA + nA * DB)) * grad / Om := by
  ring

/-- The time derivative of the parabolic layer thickness is the sum of the growth rates on the copper side of the markers, 4·DB·dN/wt, and on the tin side, 4·DA·dN/(3·wt). -/
theorem layer_growth_rate_eq_sum_of_side_rates (DA DB dN t wt : ℝ) (hDA : 0 < DA) (hDB : 0 < DB) (hdN : 0 < dN) (ht : 0 < t)
    (ewt : wt = √(8 * (DA + 3 * DB) * dN * t / 3)) :
    deriv (fun t ↦ √(8 * (DA + 3 * DB) * dN * t / 3)) t = 4 * DB * dN / wt + 4 * DA * dN / (3 * wt) := by
  subst ewt
  have hder : HasDerivAt (fun t ↦ √(8 * (DA + 3 * DB) * dN * t / 3)) _ t :=
    (((hasDerivAt_id' _).const_mul (8 * (DA + 3 * DB) * dN)).div_const 3).sqrt (by positivity)
  rw [hder.deriv]
  ring

/-- The square of the parabolic layer thickness is 32/3 times the product of the interdiffusion coefficient at copper fraction 3/4, the composition fall dN and the time t. -/
theorem layer_thickness_sq_eq_interdiffusion_form (DA DB dN t wt : ℝ) (hDA : 0 < DA) (hDB : 0 < DB) (hdN : 0 < dN) (ht : 0 < t)
    (ewt : wt = √(8 * (DA + 3 * DB) * dN * t / 3)) :
    wt ^ 2 = 32 * (DA / 4 + 3 * DB / 4) * dN * t / 3 := by
  subst ewt
  rw [Real.sq_sqrt (by positivity)]
  ring

end DiffusionAndGrowthInACu
